import Mathlib

/-!
# Drain current runaway in a floating-body silicon-on-insulator transistor

In a partially depleted silicon-on-insulator NMOS transistor, holes from impact ionization at the drain forward-bias the floating body, adding a collector current I_C to the channel current I_ch. Steady state, one dimension and low injection are assumed. With ionization integral K and multiplication factor M = 1/(1−K), hole balance gives the drain current I_D = M(I_ch+I_C) = M·I_ch/(1−β(M−1)).

For uniform ionization, x is position divided by the ionizing layer's width; an, ap are the electron and hole ionization coefficients times that width; Kuni is K; Inx and IDuni are the electron current at x and I_D, both divided by the entering electron current. Ls is the neutral body's length, Lns its electron diffusion length, y the distance from its source side. bs is the bipolar gain β, ks is K, cur is I_D/I_ch, and Kcur is K at that ratio.
-/

open Real

namespace DrainCurrentRunawayInAFloating

/-- For uniform, unequal ionization coefficients, the exponential electron current profile Inx satisfies d(Inx)/dx = an·Inx + ap·(IDuni − Inx), where IDuni − Inx is the normalized hole current. -/
theorem electron_current_profile_solves_ionization_equation (x an ap Kuni IDuni Inx : ℝ) (hx : 0 < x) (han : 0 < an) (hap : 0 < ap)
    (hne : an - ap ≠ 0) (hne1 : 1 - Kuni ≠ 0)
    (hne2 : 1 - (1 - exp (-(an - ap))) / (an - ap) * an ≠ 0)
    (eKuni : Kuni = (1 - exp (-(an - ap))) / (an - ap) * an)
    (eIDuni : IDuni = 1 / (1 - Kuni))
    (eInx : Inx = (1 + ap * IDuni / (an - ap)) * exp ((an - ap) * x) - ap * IDuni / (an - ap)) :
    deriv (fun x ↦ (1 + ap * (1 / (1 - (1 - exp (-(an - ap))) / (an - ap) * an)) / (an - ap)) * exp ((an - ap) * x) - ap * (1 / (1 - (1 - exp (-(an - ap))) / (an - ap) * an)) / (an - ap)) x = an * Inx + ap * (IDuni - Inx) := by
  subst eInx eIDuni eKuni
  have hder : HasDerivAt (fun x ↦ (1 + ap * (1 / (1 - (1 - exp (-(an - ap))) / (an - ap) * an)) / (an - ap)) * exp ((an - ap) * x) - ap * (1 / (1 - (1 - exp (-(an - ap))) / (an - ap) * an)) / (an - ap)) _ x :=
    (((hasDerivAt_id' _).const_mul (an - ap)).exp.const_mul (1 + ap * (1 / (1 - (1 - exp (-(an - ap))) / (an - ap) * an)) / (an - ap))).sub_const (ap * (1 / (1 - (1 - exp (-(an - ap))) / (an - ap) * an)) / (an - ap))
  rw [hder.deriv]
  field_simp
  ring

/-- At the entrance x = 0 of the ionizing layer, the normalized electron current profile equals 1. -/
theorem electron_current_profile_is_one_at_layer_entrance (an ap : ℝ) (han : 0 < an) (hap : 0 < ap) (hne : an - ap ≠ 0)
    (hne1 : 1 - (1 - exp (-(an - ap))) / (an - ap) * an ≠ 0) :
    (1 + ap * (1 / (1 - (1 - exp (-(an - ap))) / (an - ap) * an)) / (an - ap)) * exp ((an - ap) * 0) - ap * (1 / (1 - (1 - exp (-(an - ap))) / (an - ap) * an)) / (an - ap) = 1 := by
  norm_num

/-- The normalized excess electron density sinh((Ls − y)/Lns)/sinh(Ls/Lns) has slope −1/(Lns·sinh(Ls/Lns)) at the drain side y = Ls of the neutral body. -/
theorem excess_electron_gradient_at_drain_side (Ls Lns : ℝ) (hLs : 0 < Ls) (hLns : 0 < Lns) :
    -deriv (fun y ↦ sinh ((Ls - y) / Lns) / sinh (Ls / Lns)) Ls = 1 / (Lns * sinh (Ls / Lns)) := by
  have hder : HasDerivAt (fun y ↦ sinh ((Ls - y) / Lns) / sinh (Ls / Lns)) _ Ls :=
    (((hasDerivAt_id' _).const_sub Ls).div_const Lns).sinh.div_const (sinh (Ls / Lns))
  rw [hder.deriv]
  simp
  ring

/-- The normalized excess electron density sinh((Ls − y)/Lns)/sinh(Ls/Lns) has slope −cosh(Ls/Lns)/(Lns·sinh(Ls/Lns)) at the source side y = 0 of the neutral body. -/
theorem excess_electron_gradient_at_source_side (Ls Lns : ℝ) (hLs : 0 < Ls) (hLns : 0 < Lns) :
    -deriv (fun y ↦ sinh ((Ls - y) / Lns) / sinh (Ls / Lns)) 0 = cosh (Ls / Lns) / (Lns * sinh (Ls / Lns)) := by
  have hder : HasDerivAt (fun y ↦ sinh ((Ls - y) / Lns) / sinh (Ls / Lns)) _ 0 :=
    (((hasDerivAt_id' _).const_sub Ls).div_const Lns).sinh.div_const (sinh (Ls / Lns))
  rw [hder.deriv]
  ring

/-- With M = 1/(1 − K) and nonzero denominators, the ratio of drain to channel current M/(1 − β(M − 1)) equals 1/(1 − (1 + β)K). -/
theorem floating_body_current_ratio_in_terms_of_ionization_integral (bs ks : ℝ) (hbs : 0 < bs) (hks : 0 < ks) (hne : 1 - bs * (1 / (1 - ks) - 1) ≠ 0)
    (hne1 : 1 - ks ≠ 0) (hne2 : 1 - (1 + bs) * ks ≠ 0) :
    1 / (1 - ks) / (1 - bs * (1 / (1 - ks) - 1)) = 1 / (1 - (1 + bs) * ks) := by
  field_simp
  ring

/-- With M = 1/(1 − K), the ratio (M − 1)/M of the hole current entering the body to the drain current equals the ionization integral K. -/
theorem hole_fraction_of_drain_current_eq_ionization_integral (ks : ℝ) (hks : 0 < ks) (hne : 1 / (1 - ks) ≠ 0) (hne1 : 1 - ks ≠ 0) :
    (1 / (1 - ks) - 1) / (1 / (1 - ks)) = ks := by
  field_simp
  ring

/-- At the ionization integral Kcur = (1 − 1/cur)/(1 + β), the floating-body current ratio 1/(1 − (1 + β)·Kcur) takes the prescribed value cur. -/
theorem ionization_integral_for_given_current_ratio (bs cur Kcur : ℝ) (hbs : 0 < bs) (hcur : 0 < cur) (hne : 1 - (1 + bs) * Kcur ≠ 0)
    (eKcur : Kcur = (1 - 1 / cur) / (1 + bs)) :
    1 / (1 - (1 + bs) * Kcur) = cur := by
  subst eKcur
  field_simp
  ring

/-- At the ionization integral Kcur = (1 − 1/cur)/(1 + β), the collector current in units of the channel current, cur·(1 − Kcur) − 1, equals (cur − 1)/(1 + 1/β). -/
theorem collector_current_for_given_current_ratio (bs cur Kcur : ℝ) (hbs : 0 < bs) (hcur : 0 < cur)
    (eKcur : Kcur = (1 - 1 / cur) / (1 + bs)) :
    cur * (1 - Kcur) - 1 = (cur - 1) / (1 + 1 / bs) := by
  subst eKcur
  field_simp
  ring

end DrainCurrentRunawayInAFloating
